import Mathlib

/-!
# Resolving power and centroid shift for CO⁺ in a ²⁸Si⁺ beam

²⁸Si⁺ and CO⁺ ions, with mass-to-charge ratios m1 and m2 and r = m2/m1, cross a static magnet and fixed apertures, non-relativistically and without collisions. Their distributions of entrance position, direction and energy per charge are identical. At field setting b, transmission for mass-to-charge ratio μ depends only on u = b²/μ and is nonzero for u₋ < u < u₊. The resolving power is (u₊+u₋)/(2(u₊−u₋)).

For touching passbands, x is u₋. In the overlap theorem, x and y are the lower and upper edge fields of the ²⁸Si⁺ passband, and Rxy is the resolving power.

f is the CO⁺ share of the entering current. kf is the mixed beam's current-weighted centroid in b² divided by that of pure ²⁸Si⁺; its expression in f and r is assumed. k is this centroid ratio as a free variable.
-/

open Real

namespace ResolvingPowerAndCentroidShiftFor

/-- When the passbands of the two species just touch, so that u₋ = x and u₊ = x·m2/m1, the resolving power equals (m1 + m2)/(2(m2 − m1)), whatever x is. -/
theorem resolving_power_for_touching_passbands (m1 m2 x : ℝ) (hm1 : 0 < m1) (hm2 : 0 < m2) (hx : 0 < x)
    (hne : 2 * (x * m2 / m1 - x) ≠ 0) (hne1 : 2 * (m2 - m1) ≠ 0) :
    (x * m2 / m1 + x) / (2 * (x * m2 / m1 - x)) = (m1 + m2) / (2 * (m2 - m1)) := by
  field_simp
  ring

/-- The centroid ratio kf = (1 − f + f·r²)/(1 − f + f·r) equals 1 plus the relative shift f·r·(r − 1)/(1 − f + f·r). -/
theorem centroid_ratio_as_one_plus_shift (f r kf : ℝ) (hf : 0 < f) (hr : 0 < r) (hne : 1 - f + f * r ≠ 0)
    (ekf : kf = (1 - f + f * r ^ 2) / (1 - f + f * r)) :
    kf = 1 + f * r * (r - 1) / (1 - f + f * r) := by
  subst ekf
  field_simp
  ring

/-- If the centroid ratio is kf = (1 − f + f·r²)/(1 − f + f·r), the CO⁺ share is recovered as f = (kf − 1)/((r − 1)(1 + r − kf)), provided the denominators are nonzero. -/
theorem co_share_from_centroid_ratio (f r kf : ℝ) (hf : 0 < f) (hr : 0 < r) (hne : 1 - f + f * r ≠ 0)
    (hne1 : (r - 1) * (1 + r - kf) ≠ 0) (ekf : kf = (1 - f + f * r ^ 2) / (1 - f + f * r)) :
    (kf - 1) / ((r - 1) * (1 + r - kf)) = f := by
  subst ekf
  grind

/-- At fixed r, the inferred CO⁺ share (k − 1)/((r − 1)(1 + r − k)) has derivative r/((r − 1)(1 + r − k)²) with respect to the centroid ratio k, wherever the denominator is nonzero. -/
theorem derivative_of_inferred_share_wrt_centroid_ratio (r k : ℝ) (hr : 0 < r) (hk : 0 < k) (hne : (r - 1) * (1 + r - k) ≠ 0)
    (hne1 : (r - 1) * (1 + r - k) ^ 2 ≠ 0) :
    deriv (fun k ↦ (k - 1) / ((r - 1) * (1 + r - k))) k = r / ((r - 1) * (1 + r - k) ^ 2) := by
  have hder : HasDerivAt (fun k ↦ (k - 1) / ((r - 1) * (1 + r - k))) _ k :=
    ((hasDerivAt_id' _).sub_const 1).fun_div (((hasDerivAt_id' _).const_sub (1 + r)).const_mul (r - 1)) hne
  rw [hder.deriv]
  field_simp
  ring

/-- With resolving power Rxy = (y² + x²)/(2(y² − x²)), the ratio (y² − r·x²)/(y² − x²) equals 1 − (r − 1)(Rxy − 1/2). For overlapping passbands, this ratio is the fraction of the ²⁸Si⁺ passband, measured in b², that also transmits CO⁺. -/
theorem passband_overlap_in_terms_of_resolving_power (r x y Rxy : ℝ) (hr : 0 < r) (hx : 0 < x) (hy : 0 < y) (hne : 2 * (y ^ 2 - x ^ 2) ≠ 0)
    (hne1 : y ^ 2 - x ^ 2 ≠ 0) (eRxy : Rxy = (y ^ 2 + x ^ 2) / (2 * (y ^ 2 - x ^ 2))) :
    (y ^ 2 - r * x ^ 2) / (y ^ 2 - x ^ 2) = 1 - (r - 1) * (Rxy - 1 / 2) := by
  subst eRxy
  field_simp
  ring

end ResolvingPowerAndCentroidShiftFor
